import Mathlib

/-!
# Electron density and gain-slope factor of a graded SiGe transistor base

In the neutral base of an n-p-n SiGe transistor, the band gap falls linearly by ΔE from the emitter-side edge to the collector-side edge. Doping, electron diffusion coefficient D and effective densities of states are uniform, injection is low, and carriers obey Boltzmann statistics. Electrons do not recombine in the base, and their density is zero at its collector-side edge.

x is the distance from the emitter-side edge, L the neutral base width, g = ΔE/(kTL), and j = J/(qD), with J the collector current density. s = ΔE/(kT) is the gap drop in thermal units. The base current varies as exp(qV/(kT)), with V the base-emitter voltage. The factor F(s) = s/(1 − exp(−s)) is then the ratio of the gain slope −d ln β/dV, with β the current gain, to its value without grading at equal doping, width and emitter capacitance.
-/

open Real

namespace ElectronDensityAndGainSlopeFactor

/-- The electron density n(x) = (j/g)(1 − exp(−g(L − x))) satisfies the drift-diffusion equation g·n − dn/dx = j. -/
theorem electron_density_satisfies_drift_diffusion (x L g j : ℝ) (hx : 0 < x) (hL : 0 < L) (hg : 0 < g) (hj : 0 < j) :
    g * (j / g) * (1 - exp ((-g) * (L - x))) - deriv (fun x ↦ j / g * (1 - exp ((-g) * (L - x)))) x = j := by
  have hder : HasDerivAt (fun x ↦ j / g * (1 - exp ((-g) * (L - x)))) _ x :=
    ((((hasDerivAt_id' _).const_sub L).const_mul (-g)).exp.const_sub 1).const_mul (j / g)
  rw [hder.deriv]
  field_simp
  ring

/-- The logarithmic derivative d ln F/d ln s of the gain-slope factor F(s) = s/(1 − exp(−s)) is 1 − s/(exp(s) − 1). -/
theorem log_derivative_of_gain_slope_factor (s : ℝ) (hs : 0 < s) (hne : s / (1 - exp (-s)) ≠ 0) (hne1 : 1 - exp (-s) ≠ 0)
    (hne2 : exp s - 1 ≠ 0) :
    s * deriv (fun s ↦ s / (1 - exp (-s))) s / (s / (1 - exp (-s))) = 1 - s / (exp s - 1) := by
  have hder : HasDerivAt (fun s ↦ s / (1 - exp (-s))) _ s :=
    (hasDerivAt_id' _).fun_div ((hasDerivAt_id' _).fun_neg.exp.const_sub 1) hne1
  rw [hder.deriv]
  simp only [Real.exp_add, Real.exp_sub, Real.exp_neg]
  field_simp

end ElectronDensityAndGainSlopeFactor
